import Mathlib

/-!
# Dose noise of a pulsed source behind a trapezoidal slit

A wafer point crosses a slit at constant speed, collecting dose from instantaneous, evenly timed light pulses whose independent energies have relative standard deviation ss. The slit profile is a symmetric trapezoid of height 1, with full width at half maximum ws, ramp length bs ≤ ws and base width Ls = ws+bs; r = bs/ws. The wafer advances one pitch ps per pulse; N = ws/ps and ms = bs/ps. Ps is the mean flat-top fluence per pulse.

Replacing sums over pulses by integrals gives the mean dose Ds = Ps·ws/ps and the squared relative dose spread σ₀² = ss²·ps·(ws−bs/3)/ws². For integer N and ms, the exact sum of squared profile samples is N−ms/3 plus the correction 2(u²−u+1/6)/ms, where the offset u is the first sample's distance from the profile's foot, in pitches.
-/

open Real

namespace DoseNoiseOfAPulsedSource

/-- The squared relative dose spread σ₀² = ss²·ps·(ws − bs/3)/ws² equals ss²/N, with N = ws/ps, times the ramp factor 1 − bs/(3·ws). -/
theorem squared_spread_in_terms_of_pulse_count (ws bs ps ss : ℝ) (hws : 0 < ws) (hbs : 0 < bs) (hps : 0 < ps) (hss : 0 < ss) :
    ss ^ 2 * ps * (ws - bs / 3) / ws ^ 2 = ss ^ 2 / (ws / ps) * (1 - bs / (3 * ws)) := by
  field_simp

/-- The parabola K(y) = y·(ps − y)/2, the kernel of the error between sum and integral on one pitch, has the value ps²/8 at the midpoint y = ps/2. -/
theorem error_kernel_value_at_midpoint (ps : ℝ) (hps : 0 < ps) :
    ps / 2 * (ps - ps / 2) / 2 = ps ^ 2 / 8 := by
  ring

/-- At the offset u = 1/2, the correction to the sum of squared profile samples equals −1/(6·ms). -/
theorem squared_sum_correction_at_half_pitch_offset (ms : ℝ) (hms : 0 < ms) :
    2 * ((1 / 2) ^ 2 - 1 / 2 + 1 / 6) / ms = (-1) / (6 * ms) := by
  ring

/-- At the offset u = 0, the correction to the sum of squared profile samples equals 1/(3·ms). -/
theorem squared_sum_correction_at_zero_offset (ms : ℝ) (hms : 0 < ms) :
    2 * (0 ^ 2 - 0 + 1 / 6) / ms = 1 / (3 * ms) := by
  ring

/-- The ratio 1 + r of base width to half-height width, multiplied by the ramp factor 1 − r/3, equals 1 + r·(2 − r)/3. -/
theorem base_ratio_times_ramp_factor (r : ℝ) (hr : 0 < r) :
    (1 + r) * (1 - r / 3) = 1 + r * (2 - r) / 3 := by
  ring

/-- With ws = Ls − bs substituted, σ₀²/ss² becomes ps·(Ls − 4·bs/3)/(Ls − bs)². -/
theorem squared_spread_in_terms_of_base_width (bs ps Ls : ℝ) (hbs : 0 < bs) (hps : 0 < ps) (hLs : 0 < Ls) (hne : (Ls - bs) ^ 2 ≠ 0) :
    ps * (Ls - bs - bs / 3) / (Ls - bs) ^ 2 = ps * (Ls - 4 * bs / 3) / (Ls - bs) ^ 2 := by
  ring

/-- At fixed base width Ls and pitch ps, and for bs ≠ Ls, the derivative of σ₀²/ss² with respect to the ramp length bs is 2·ps·(Ls − 2·bs)/(3·(Ls − bs)³). -/
theorem squared_spread_ramp_derivative_at_fixed_base (bs ps Ls : ℝ) (hbs : 0 < bs) (hps : 0 < ps) (hLs : 0 < Ls) (hne : (Ls - bs) ^ 2 ≠ 0)
    (hne1 : 3 * (Ls - bs) ^ 3 ≠ 0) :
    deriv (fun bs ↦ ps * (Ls - 4 * bs / 3) / (Ls - bs) ^ 2) bs = 2 * ps * (Ls - 2 * bs) / (3 * (Ls - bs) ^ 3) := by
  have hder : HasDerivAt (fun bs ↦ ps * (Ls - 4 * bs / 3) / (Ls - bs) ^ 2) _ bs :=
    (((((hasDerivAt_id' _).const_mul 4).div_const 3).const_sub Ls).const_mul ps).fun_div (((hasDerivAt_id' _).const_sub Ls).fun_pow 2) hne
  rw [hder.deriv]
  grind

/-- With the pitch set to Ps·ws/Ds for a required mean dose Ds, the squared relative dose spread σ₀² equals ss²·(Ps/Ds)·(1 − bs/(3·ws)). -/
theorem squared_spread_in_terms_of_dose (ws bs ss Ps Ds : ℝ) (hws : 0 < ws) (hbs : 0 < bs) (hss : 0 < ss) (hPs : 0 < Ps)
    (hDs : 0 < Ds) :
    ss ^ 2 * (Ps * ws / Ds) * (ws - bs / 3) / ws ^ 2 = ss ^ 2 * Ps / Ds * (1 - bs / (3 * ws)) := by
  field_simp

end DoseNoiseOfAPulsedSource
